import Mathlib

/-!
# Partial molar quantities and the Gibbs–Duhem equation in binary solutions

A homogeneous binary phase is held at fixed temperature and pressure. Its two components have the amounts n1 and n2, in moles. As an example of an extensive quantity, z is a given function of these amounts, and its partial molar quantities z1 and z2 are the derivatives of z with respect to n1 at fixed n2 and with respect to n2 at fixed n1.

For a Cu–Ni solution, x is the mole fraction of nickel and 1 − x that of copper. The solution is described by the regular-solution model, in which the chemical potentials, up to constants independent of x, are rt·log x + w·(1 − x)² for nickel and rt·log(1 − x) + w·x² for copper. Here rt is the gas constant times the temperature, log is the natural logarithm, and w is the interaction parameter of the model, independent of x.
-/

open Real

namespace PartialMolarQuantitiesAndTheGibbs

/-- For the extensive quantity z = n1·n2·(n1 + 3·n2)/(n1 + n2)², the partial molar quantities, each multiplied by the amount of its component, add up to z. -/
theorem sum_of_amounts_times_partial_molar_quantities (n1 n2 z z1 z2 : ℝ) (hn1 : 0 < n1) (hn2 : 0 < n2)
    (ez : z = n1 * n2 * (n1 + 3 * n2) / (n1 + n2) ^ 2)
    (ez1 : z1 = deriv (fun n1 ↦ n1 * n2 * (n1 + 3 * n2) / (n1 + n2) ^ 2) n1)
    (ez2 : z2 = deriv (fun n2 ↦ n1 * n2 * (n1 + 3 * n2) / (n1 + n2) ^ 2) n2) :
    n1 * z1 + n2 * z2 = z := by
  subst ez2 ez1 ez
  have hder1 : HasDerivAt (fun n1 ↦ n1 * n2 * (n1 + 3 * n2) / (n1 + n2) ^ 2) _ n1 :=
    (((hasDerivAt_id' _).mul_const n2).fun_mul ((hasDerivAt_id' _).add_const (3 * n2))).fun_div (((hasDerivAt_id' _).add_const n2).fun_pow 2) (by positivity)
  have hder2 : HasDerivAt (fun n2 ↦ n1 * n2 * (n1 + 3 * n2) / (n1 + n2) ^ 2) _ n2 :=
    (((hasDerivAt_id' _).const_mul n1).fun_mul (((hasDerivAt_id' _).const_mul 3).const_add n1)).fun_div (((hasDerivAt_id' _).const_add n1).fun_pow 2) (by positivity)
  rw [hder1.deriv, hder2.deriv]
  field_simp
  ring

/-- The ratio x/(1 − x) of nickel to copper has the derivative 1/(1 − x)² with respect to the mole fraction of nickel. -/
theorem deriv_nickel_to_copper_ratio (x : ℝ) (hx : 0 < x) (hne : 1 - x ≠ 0) (hne1 : (1 - x) ^ 2 ≠ 0) :
    deriv (fun x ↦ x / (1 - x)) x = 1 / (1 - x) ^ 2 := by
  have hder : HasDerivAt (fun x ↦ x / (1 - x)) _ x :=
    (hasDerivAt_id' _).fun_div ((hasDerivAt_id' _).const_sub 1) hne
  rw [hder.deriv]
  ring

/-- In the regular-solution model, the derivative of copper's chemical potential with respect to x is −x/(1 − x) times that of nickel's. -/
theorem gibbs_duhem_regular_solution (x rt w : ℝ) (hx : 0 < x) (hrt : 0 < rt) (hne : 1 - x ≠ 0) :
    deriv (fun x ↦ rt * log (1 - x) + w * x ^ 2) x = (-x) / (1 - x) * deriv (fun x ↦ rt * log x + w * (1 - x) ^ 2) x := by
  have hder1 : HasDerivAt (fun x ↦ rt * log (1 - x) + w * x ^ 2) _ x :=
    ((((hasDerivAt_id' _).const_sub 1).log hne).const_mul rt).fun_add (((hasDerivAt_id' _).fun_pow 2).const_mul w)
  have hder2 : HasDerivAt (fun x ↦ rt * log x + w * (1 - x) ^ 2) _ x :=
    (((hasDerivAt_id' _).log (by positivity)).const_mul rt).fun_add ((((hasDerivAt_id' _).const_sub 1).fun_pow 2).const_mul w)
  rw [hder1.deriv, hder2.deriv]
  field_simp
  ring

end PartialMolarQuantitiesAndTheGibbs
